import Mathlib

/-!
# Sensitivity of a fitted freezing law to thickness and time readings

A silicon splat freezes from a copper plate inward. Heat flows in one dimension, the solid stores no sensible heat, the melt delivers no heat to the front, and the front speed is proportional to the front's undercooling. With constant material parameters and a constant cold-face temperature, the time to reach solid thickness s is then As·s² + Bs·s.

The solid thicknesses a1, a2, a3 are read at the times u1, u2, u3. As and Bs are the slope and intercept of the straight line through readings 1 and 2 when time/thickness is plotted against thickness. As stands for L/(2ΔT·K) and Bs for 1/(m·ΔT), with L the latent heat per volume of solid, K its conductivity, m the kinetic coefficient and ΔT the melting temperature minus the cold-face temperature. The fitted law gives 2·As·s + Bs as the reciprocal front speed at thickness s. The residual of reading 3 is u3 − As·a3² − Bs·a3.
-/

open Real

namespace SensitivityOfAFittedFreezingLaw

/-- The derivative of the fitted slope with respect to the first thickness, with the other readings held fixed, is the reciprocal front speed at a1 divided by a1·(a2 − a1). -/
theorem deriv_slope_wrt_first_thickness (a1 a2 u1 u2 As Bs : ℝ) (ha1 : 0 < a1) (ha2 : 0 < a2) (hu1 : 0 < u1) (hu2 : 0 < u2)
    (hne : a2 - a1 ≠ 0) (hne1 : a1 * (a2 - a1) ≠ 0)
    (eAs : As = (u2 / a2 - u1 / a1) / (a2 - a1)) (eBs : Bs = u1 / a1 - As * a1) :
    deriv (fun a1 ↦ (u2 / a2 - u1 / a1) / (a2 - a1)) a1 = (2 * As * a1 + Bs) / (a1 * (a2 - a1)) := by
  subst eBs eAs
  have hder : HasDerivAt (fun a1 ↦ (u2 / a2 - u1 / a1) / (a2 - a1)) _ a1 :=
    (((hasDerivAt_const _ u1).fun_div (hasDerivAt_id' _) (by positivity)).const_sub (u2 / a2)).fun_div ((hasDerivAt_id' _).const_sub a2) hne
  rw [hder.deriv]
  field_simp
  ring

/-- The derivative of the fitted intercept with respect to the second thickness, with the other readings held fixed, is the reciprocal front speed at a2 times a1/(a2·(a2 − a1)). -/
theorem deriv_intercept_wrt_second_thickness (a1 a2 u1 u2 As Bs : ℝ) (ha1 : 0 < a1) (ha2 : 0 < a2) (hu1 : 0 < u1) (hu2 : 0 < u2)
    (hne : a2 - a1 ≠ 0) (hne1 : a2 * (a2 - a1) ≠ 0)
    (eAs : As = (u2 / a2 - u1 / a1) / (a2 - a1)) (eBs : Bs = u1 / a1 - As * a1) :
    deriv (fun a2 ↦ u1 / a1 - (u2 / a2 - u1 / a1) / (a2 - a1) * a1) a2 = (2 * As * a2 + Bs) * a1 / (a2 * (a2 - a1)) := by
  subst eBs eAs
  have hder : HasDerivAt (fun a2 ↦ u1 / a1 - (u2 / a2 - u1 / a1) / (a2 - a1) * a1) _ a2 :=
    (((((hasDerivAt_const _ u2).fun_div (hasDerivAt_id' _) (by positivity)).sub_const (u1 / a1)).fun_div ((hasDerivAt_id' _).sub_const a1) hne).mul_const a1).const_sub (u1 / a1)
  rw [hder.deriv]
  field_simp
  ring

/-- The derivative of the third reading's residual with respect to the second time, with the other readings held fixed, is −a3·(a3 − a1)/(a2·(a2 − a1)). -/
theorem deriv_residual_wrt_second_time (a1 a2 a3 u1 u2 u3 : ℝ) (ha1 : 0 < a1) (ha2 : 0 < a2) (ha3 : 0 < a3) (hu1 : 0 < u1)
    (hu2 : 0 < u2) (hu3 : 0 < u3) (hne : a2 - a1 ≠ 0) (hne1 : a2 * (a2 - a1) ≠ 0) :
    deriv (fun u2 ↦ u3 - (u2 / a2 - u1 / a1) / (a2 - a1) * a3 ^ 2 - (u1 / a1 - (u2 / a2 - u1 / a1) / (a2 - a1) * a1) * a3) u2 = (-a3) * (a3 - a1) / (a2 * (a2 - a1)) := by
  have hder : HasDerivAt (fun u2 ↦ u3 - (u2 / a2 - u1 / a1) / (a2 - a1) * a3 ^ 2 - (u1 / a1 - (u2 / a2 - u1 / a1) / (a2 - a1) * a1) * a3) _ u2 :=
    ((((((hasDerivAt_id' _).div_const a2).sub_const (u1 / a1)).div_const (a2 - a1)).mul_const (a3 ^ 2)).const_sub u3).fun_sub (((((((hasDerivAt_id' _).div_const a2).sub_const (u1 / a1)).div_const (a2 - a1)).mul_const a1).const_sub (u1 / a1)).mul_const a3)
  rw [hder.deriv]
  field_simp
  ring

/-- The derivative of the third reading's residual with respect to the first thickness, with the other readings held fixed, is the reciprocal front speed at a1 times a3·(a2 − a3)/(a1·(a2 − a1)). -/
theorem deriv_residual_wrt_first_thickness (a1 a2 a3 u1 u2 u3 As Bs : ℝ) (ha1 : 0 < a1) (ha2 : 0 < a2) (ha3 : 0 < a3) (hu1 : 0 < u1)
    (hu2 : 0 < u2) (hu3 : 0 < u3) (hne : a2 - a1 ≠ 0) (hne1 : a1 * (a2 - a1) ≠ 0)
    (eAs : As = (u2 / a2 - u1 / a1) / (a2 - a1)) (eBs : Bs = u1 / a1 - As * a1) :
    deriv (fun a1 ↦ u3 - (u2 / a2 - u1 / a1) / (a2 - a1) * a3 ^ 2 - (u1 / a1 - (u2 / a2 - u1 / a1) / (a2 - a1) * a1) * a3) a1 = (2 * As * a1 + Bs) * a3 * (a2 - a3) / (a1 * (a2 - a1)) := by
  subst eBs eAs
  have hder : HasDerivAt (fun a1 ↦ u3 - (u2 / a2 - u1 / a1) / (a2 - a1) * a3 ^ 2 - (u1 / a1 - (u2 / a2 - u1 / a1) / (a2 - a1) * a1) * a3) _ a1 :=
    ((((((hasDerivAt_const _ u1).fun_div (hasDerivAt_id' _) (by positivity)).const_sub (u2 / a2)).fun_div ((hasDerivAt_id' _).const_sub a2) hne).mul_const (a3 ^ 2)).const_sub u3).fun_sub ((((hasDerivAt_const _ u1).fun_div (hasDerivAt_id' _) (by positivity)).fun_sub (((((hasDerivAt_const _ u1).fun_div (hasDerivAt_id' _) (by positivity)).const_sub (u2 / a2)).fun_div ((hasDerivAt_id' _).const_sub a2) hne).fun_mul (hasDerivAt_id' _))).mul_const a3)
  rw [hder.deriv]
  field_simp
  ring

end SensitivityOfAFittedFreezingLaw
